import Mathlib

/-!
# Fermi-level enhancement of the solid-phase regrowth velocity

An amorphous layer crystallises at a speed v proportional to the total density of neutral and singly negative interface defects. These are dilute, in thermal equilibrium, and share the bulk Fermi level E_F. Doping leaves the neutral density, the defect level and the rate per defect unchanged.

za and zb are the degeneracies of the neutral and negative states, fa and fb their free energies (without degeneracy terms) divided by kT, and ef = E_F/kT. One site has the partition sum Ξ = 1 + za·exp(−fa) + zb·exp(−(fb − ef)).

bb is the ratio of negative to neutral defects in intrinsic material, which has Fermi level E_Fi and speed v_i, and yy = exp((E_F − E_Fi)/kT). The velocity ratio is v/v_i = (1 + bb·yy)/(1 + bb). Omitting the negative defects from v_i gives the wrong ratio 1 + bb·yy.
-/

open Real

namespace FermiLevelEnhancementOfTheSolid

/-- For positive degeneracies and positive fa, fb and ef, the derivative of ln Ξ with respect to fb, divided by its nonzero derivative with respect to fa, equals (zb/za)·exp(ef − (fb − fa)), the expression for the ratio of negative to neutral defects. -/
theorem log_partition_sum_derivative_ratio (za zb fa fb ef : ℝ) (hza : 0 < za) (hzb : 0 < zb) (hfa : 0 < fa) (hfb : 0 < fb)
    (hef : 0 < ef)
    (hne : deriv (fun fa ↦ log (1 + za * exp (-fa) + zb * exp (-(fb - ef)))) fa ≠ 0) :
    deriv (fun fb ↦ log (1 + za * exp (-fa) + zb * exp (-(fb - ef)))) fb / deriv (fun fa ↦ log (1 + za * exp (-fa) + zb * exp (-(fb - ef)))) fa = zb / za * exp (ef - (fb - fa)) := by
  have hder1 : HasDerivAt (fun fb ↦ log (1 + za * exp (-fa) + zb * exp (-(fb - ef)))) _ fb :=
    ((((hasDerivAt_id' _).sub_const ef).fun_neg.exp.const_mul zb).const_add (1 + za * exp (-fa))).log (by positivity)
  have hder2 : HasDerivAt (fun fa ↦ log (1 + za * exp (-fa) + zb * exp (-(fb - ef)))) _ fa :=
    ((((hasDerivAt_id' _).fun_neg.exp.const_mul za).const_add 1).add_const (zb * exp (-(fb - ef)))).log (by positivity)
  rw [hder1.deriv, hder2.deriv]
  simp only [Real.exp_add, Real.exp_sub, Real.exp_neg]
  field_simp

/-- The velocity ratio (1 + bb·yy)/(1 + bb) equals 1 + f·(yy − 1), where f = bb/(1 + bb) is the negative share of the defects in intrinsic material. -/
theorem velocity_ratio_linear_form (bb yy : ℝ) (hbb : 0 < bb) (hyy : 0 < yy) :
    (1 + bb * yy) / (1 + bb) = 1 + bb / (1 + bb) * (yy - 1) := by
  field_simp
  ring

/-- The derivative of the velocity ratio with respect to yy, at fixed bb, is bb/(1 + bb), the negative share of the defects in intrinsic material. -/
theorem velocity_ratio_slope_eq_intrinsic_negative_share (bb yy : ℝ) (hbb : 0 < bb) (hyy : 0 < yy) :
    deriv (fun yy ↦ (1 + bb * yy) / (1 + bb)) yy = bb / (1 + bb) := by
  have hder : HasDerivAt (fun yy ↦ (1 + bb * yy) / (1 + bb)) _ yy :=
    (((hasDerivAt_id' _).const_mul bb).const_add 1).div_const (1 + bb)
  rw [hder.deriv]
  ring

/-- For yy ≠ 1, the excess of the wrong velocity ratio over one, bb·yy, divided by the excess of the correct ratio over one, equals (1 + bb)·yy/(yy − 1). -/
theorem wrong_excess_over_correct_excess (bb yy : ℝ) (hbb : 0 < bb) (hyy : 0 < yy) (hne : (1 + bb * yy) / (1 + bb) - 1 ≠ 0)
    (hne1 : yy - 1 ≠ 0) :
    bb * yy / ((1 + bb * yy) / (1 + bb) - 1) = (1 + bb) * yy / (yy - 1) := by
  grind

end FermiLevelEnhancementOfTheSolid
